import Mathlib

/-!
# Energy and quartic coefficient of a clamped ferroelectric film

A short-circuited film of a cubic ferroelectric, uniformly polarised along its normal, is bonded to a rigid substrate with misfit strain us; its upper surface is unloaded. With xs = P², the stress-free Gibbs energy density is gx = a1s·xs + a₁₁·xs² + cs·xs³, where a1s = als·(T−T₀). The elastic compliances s₁₁, s₁₂ are r11, r12 (both assumed positive here), with sum Ss; q11, q12 are electrostrictive coefficients. Both in-plane stresses equal sig. Gsub and Fs are the film's Gibbs and Helmholtz energy densities. In Fs, the coefficients of xs and xs² are Asym = a1s − 2·q12·us/Ss and B = a₁₁ + q12²/Ss; Asym vanishes at T_f = T₀ + 2·q12·us/(als·Ss). The symbol bs means a₁₁, except in the completed square, where it means B, and in the tricritical theorem, where a₁₁ = bs + bs1·(T−T₀).
-/

open Real

namespace EnergyAndQuarticCoefficientOfA

/-- The compliance sum s₁₁ + s₁₂ is the weighted mean of s₁₁ + 2s₁₂ and s₁₁ − s₁₂, with weights 2/3 and 1/3. -/
theorem compliance_sum_is_weighted_mean (r11 r12 Ss : ℝ) (hr11 : 0 < r11) (hr12 : 0 < r12) (eSs : Ss = r11 + r12) :
    2 * (r11 + 2 * r12) / 3 + (r11 - r12) / 3 = Ss := by
  subst eSs
  ring

/-- With both in-plane stresses equal to (us − q12·xs)/Ss and no normal stress, the Gibbs energy density equals gx − us²/Ss + q12²·xs²/Ss. -/
theorem gibbs_energy_at_clamping_stress (xs cs a1s bs q11 q12 us r11 r12 Ss sig Gsub gx : ℝ) (hxs : 0 < xs) (hcs : 0 < cs)
    (hr11 : 0 < r11) (hr12 : 0 < r12) (eSs : Ss = r11 + r12)
    (esig : sig = (us - q12 * xs) / Ss)
    (eGsub : Gsub = a1s * xs + bs * xs ^ 2 + cs * xs ^ 3 - r11 * (sig ^ 2 + sig ^ 2 + 0 ^ 2) / 2 - r12 * (sig * sig + sig * 0 + 0 * sig) - (q11 * 0 + q12 * (sig + sig)) * xs)
    (egx : gx = a1s * xs + bs * xs ^ 2 + cs * xs ^ 3) :
    Gsub = gx - us ^ 2 / Ss + q12 ^ 2 * xs ^ 2 / Ss := by
  subst egx eGsub esig eSs
  field_simp
  ring

/-- At the in-plane stress sig = (us − q12·xs)/Ss, the Helmholtz energy density Gsub + 2·us·sig equals the stress-free energy gx plus the elastic energy (us − q12·xs)²/Ss. -/
theorem helmholtz_energy_is_stress_free_plus_elastic_energy (xs cs a1s bs q11 q12 us r11 r12 Ss sig Gsub Fs gx : ℝ) (hxs : 0 < xs) (hcs : 0 < cs)
    (hr11 : 0 < r11) (hr12 : 0 < r12) (eSs : Ss = r11 + r12)
    (esig : sig = (us - q12 * xs) / Ss)
    (eGsub : Gsub = a1s * xs + bs * xs ^ 2 + cs * xs ^ 3 - r11 * (sig ^ 2 + sig ^ 2 + 0 ^ 2) / 2 - r12 * (sig * sig + sig * 0 + 0 * sig) - (q11 * 0 + q12 * (sig + sig)) * xs)
    (eFs : Fs = Gsub + 2 * us * sig) (egx : gx = a1s * xs + bs * xs ^ 2 + cs * xs ^ 3) :
    Fs = gx + (us - q12 * xs) ^ 2 / Ss := by
  subst egx eFs eGsub esig eSs
  field_simp
  ring

/-- With bs standing for the film's quartic coefficient B, the energy relative to the nonpolar state, Asym·xs + bs·xs² + cs·xs³, equals xs·[cs·(xs + bs/(2·cs))² + Asym − bs²/(4·cs)]. -/
theorem film_energy_completed_square (xs cs bs Asym : ℝ) (hxs : 0 < xs) (hcs : 0 < cs) :
    xs * (cs * (xs + bs / (2 * cs)) ^ 2 + Asym - bs ^ 2 / (4 * cs)) = Asym * xs + bs * xs ^ 2 + cs * xs ^ 3 := by
  field_simp
  ring

/-- For a₁₁ = bs + bs1·(T − T₀) with bs1 > 0 and q12 ≠ 0, the film's quartic coefficient at T_f, namely bs + 2·bs1·q12·us/(als·Ss) + q12²/Ss, is zero at the misfit us = −als·(Ss·bs + q12²)/(2·bs1·q12). -/
theorem quartic_coefficient_vanishes_at_tricritical_misfit (als bs1 bs q12 r11 r12 Ss : ℝ) (hals : 0 < als) (hbs1 : 0 < bs1) (hr11 : 0 < r11)
    (hr12 : 0 < r12) (hne : 2 * bs1 * q12 ≠ 0) (eSs : Ss = r11 + r12) :
    bs + bs1 * 2 * q12 * ((-als) * (Ss * bs + q12 ^ 2) / (2 * bs1 * q12)) / (als * (r11 + r12)) + q12 ^ 2 / (r11 + r12) = 0 := by
  subst eSs
  grind

end EnergyAndQuarticCoefficientOfA
